import Mathlib

/-!
# Kubo–Anderson relaxation: the rearranged exponent and the initial value for a one-spin bath

A spin precesses with a classical, stationary frequency shift of zero mean and correlation function D²·exp(−|s|/tau) at time lag s. Here D is the root-mean-square angular frequency shift and tau is the correlation time. The relaxation function is the average of the phase factor accumulated in the rotating frame over the time t. For Gaussian noise it has the Kubo–Anderson form G(t) = exp(−D²·Fx), where Fx stands for F(t) = tau²·[exp(−t/tau) − 1 + t/tau].

If the shift instead comes from a single bath spin, flipping between +v and −v at the rate 1/(2·tau) with v·tau > 1/2, the relaxation function is f(t) = exp(−t/(2·tau))·[cos(Om·t) + sin(Om·t)/(2·Om·tau)]. Its angular frequency of oscillation is Om = √(v² − 1/(4·tau²)). Both expressions are taken as given.
-/

open Real

namespace KuboAndersonRelaxationTheRearrangedExponent

/-- For positive t, tau and D, the Kubo–Anderson exponent −D²·Fx equals the term −t·D²·tau, linear in time, plus the correction (D·tau)²·[1 − exp(−t/tau)]. -/
theorem kubo_anderson_exponent_eq_linear_decay_plus_correction (t tau D Fx : ℝ) (ht : 0 < t) (htau : 0 < tau) (hD : 0 < D)
    (eFx : Fx = tau ^ 2 * (exp ((-t) / tau) - 1 + t / tau)) :
    (-D ^ 2) * Fx = (-t) * D ^ 2 * tau + (D * tau) ^ 2 * (1 - exp ((-t) / tau)) := by
  subst eFx
  field_simp
  ring

/-- For positive tau and Om, the damped oscillating expression f(t) for a bath of one spin equals 1 at t = 0. -/
theorem one_spin_bath_relaxation_eq_one_at_time_zero (tau Om : ℝ) (htau : 0 < tau) (hOm : 0 < Om) :
    exp ((-0) / (2 * tau)) * (cos (Om * 0) + sin (Om * 0) / (2 * Om * tau)) = 1 := by
  norm_num

end KuboAndersonRelaxationTheRearrangedExponent
